import Mathlib

/-!
# Gibbs energy, enthalpy and heat capacity of two solid phases

Two phases α and β of the same composition are compared at one fixed pressure. ΔH, ΔG, ΔS and ΔC_p are the molar differences, β minus α, in enthalpy, Gibbs energy, entropy and heat capacity at the same temperature T. D0 is the limit of ΔH as T → 0. The heat capacity difference is taken as ΔC_p = a·T³ with constant a, so that ΔH = D0 + a·T⁴/4. If ΔS → 0 as T → 0, then ΔG = D0 − a·T⁴/12; if ΔS tends to s instead, ΔG has the additional term −s·T.

A separate model oxide has nine vibrational modes per formula unit in each phase, all with the same Einstein temperature w. R is the gas constant.
-/

open Real

namespace GibbsEnergyEnthalpyAndHeatCapacity

/-- For ΔC_p = a·T³ and ΔS → 0 as T → 0, the derivative of ΔG/T with respect to T is −ΔH/T². -/
theorem gibbs_helmholtz_for_cubic_heat_capacity (D0 a T : ℝ) (hD0 : 0 < D0) (ha : 0 < a) (hT : 0 < T) :
    deriv (fun T ↦ (D0 - a * T ^ 4 / 12) / T) T = (-(D0 + a * T ^ 4 / 4)) / T ^ 2 := by
  have hder : HasDerivAt (fun T ↦ (D0 - a * T ^ 4 / 12) / T) _ T :=
    (((((hasDerivAt_id' _).fun_pow 4).const_mul a).div_const 12).const_sub D0).fun_div (hasDerivAt_id' _) (by positivity)
  rw [hder.deriv]
  ring

/-- With the additional term −s·T in ΔG, the expression ΔG − T·dΔG/dT still equals D0 + a·T⁴/4, the same ΔH for every s > 0. -/
theorem enthalpy_unchanged_by_linear_gibbs_term (D0 a T s : ℝ) (hD0 : 0 < D0) (ha : 0 < a) (hT : 0 < T) (hs : 0 < s) :
    D0 - s * T - a * T ^ 4 / 12 - T * deriv (fun T ↦ D0 - s * T - a * T ^ 4 / 12) T = D0 + a * T ^ 4 / 4 := by
  have hder : HasDerivAt (fun T ↦ D0 - s * T - a * T ^ 4 / 12) _ T :=
    (((hasDerivAt_id' _).const_mul s).const_sub D0).fun_sub ((((hasDerivAt_id' _).fun_pow 4).const_mul a).div_const 12)
  rw [hder.deriv]
  ring

/-- The derivative with respect to T of w/(exp(w/T) − 1), the thermal part of a phase's molar enthalpy divided by 9R, is the Einstein expression for its molar heat capacity divided by 9R. -/
theorem einstein_heat_capacity_from_thermal_enthalpy (T w : ℝ) (hT : 0 < T) (hw : 0 < w) (hne : exp (w / T) - 1 ≠ 0)
    (hne1 : (exp (w / T) - 1) ^ 2 ≠ 0) :
    deriv (fun T ↦ w / (exp (w / T) - 1)) T = (w / T) ^ 2 * exp (w / T) / (exp (w / T) - 1) ^ 2 := by
  have hder : HasDerivAt (fun T ↦ w / (exp (w / T) - 1)) _ T :=
    (hasDerivAt_const _ w).fun_div (((hasDerivAt_const _ w).fun_div (hasDerivAt_id' _) (by positivity)).exp.sub_const 1) hne
  rw [hder.deriv]
  ring

end GibbsEnergyEnthalpyAndHeatCapacity
